import Mathlib

/-!
# Hall effect of holes shared between a valence band and an impurity band

Holes of fixed total density N carry current in a valence band and an impurity band. Both channels feel the same electric field, their currents add, and each has Hall factor one. The current flows along x, the magnetic field B points along +z, and the total transverse current is zero. The Hall coefficient R is measured in units of R₀ = 1/(eN), with e the elementary charge.

m1 and m2 are the hole mobilities in the valence band and the impurity band, and s is the valence band's share of the total conductivity at low field. For holes whose mobilities are distributed between m1 and m2, m is the mean mobility per hole. At low field, R/R₀ is then the mean squared mobility divided by m², and it is at most (m1 + m2)/m − m1·m2/m².
-/

open Real

namespace HallEffectOfHolesSharedBetween

/-- The low-field transverse current density of the valence band, divided by B and by the total current density along x, equals −s(1 − s)(m1 − m2). -/
theorem valence_band_transverse_current (s m1 m2 : ℝ) (hs : 0 < s) (hm1 : 0 < m1) (hm2 : 0 < m2) :
    s * (s * m1 + (1 - s) * m2 - m1) = (-s) * (1 - s) * (m1 - m2) := by
  ring

/-- When the valence band holds the fraction m2/(m1 + m2) of the holes, so that the two zero-field conductivities are equal, the formula for R/R₀ in a field B becomes 1 plus (m1 − m2)²/(4·m1·m2) divided by 1 + ((m1 + m2)B/2)². -/
theorem hall_ratio_in_field_at_equal_conductivities (B m1 m2 : ℝ) (hB : 0 < B) (hm1 : 0 < m1) (hm2 : 0 < m2)
    (hne : (m2 / (m1 + m2) * m1 + (1 - m2 / (m1 + m2)) * m2) ^ 2 + (m1 * m2 * B) ^ 2 ≠ 0) :
    1 + m2 / (m1 + m2) * (1 - m2 / (m1 + m2)) * (m1 - m2) ^ 2 / ((m2 / (m1 + m2) * m1 + (1 - m2 / (m1 + m2)) * m2) ^ 2 + (m1 * m2 * B) ^ 2) = 1 + (m1 - m2) ^ 2 / (4 * m1 * m2) / (1 + ((m1 + m2) * B / 2) ^ 2) := by
  field_simp
  ring

/-- The upper bound on the low-field R/R₀ at mean mobility m equals (m1 + m2)²/(4·m1·m2) minus m1·m2 times the squared difference between 1/m and the reciprocal of the harmonic mean of m1 and m2. -/
theorem hall_ratio_bound_complete_square (m1 m2 m : ℝ) (hm1 : 0 < m1) (hm2 : 0 < m2) (hm : 0 < m) :
    (m1 + m2) / m - m1 * m2 / m ^ 2 = (m1 + m2) ^ 2 / (4 * m1 * m2) - m1 * m2 * (1 / m - (m1 + m2) / (2 * m1 * m2)) ^ 2 := by
  field_simp
  ring

end HallEffectOfHolesSharedBetween
